import Mathlib

/-!
# Phase mode of a superconductor with Coulomb interaction

A zero-temperature superconductor carries a small density wave of wave vector q and angular frequency om; hb is ħ, uu = ħ·om, th the phase amplitude, Dq the stiffness factor (n_s·q²/m when isotropic), kp the compressibility ∂n/∂μ, and Vq the Coulomb repulsion's Fourier transform. In clean, weak-coupling BCS theory, gp is the gap Δ, En the quasiparticle energy E = √(ξ²+Δ²) at band energy ξ, Nd the density of states (both spins), and ss² the Fermi-surface average of (ξ(k+q)−ξ(k))². At long wavelengths the neutral density response is χ₀ = −Nd·ss²·Jj/2 + 2Δ²A·ss²/(uu²−ss²), where Jj = ∫Δ²dξ/[E³(4E²−uu²)] and A = Nd∫dξ/[E(4E²−uu²)]. For planes stacked at spacing a, tt is the interlayer hopping (band term −2·tt·cos(k_z·a)), y = q_z·a, and E_J is the Josephson energy per area. The theorems take all variables positive.
-/

open Real

namespace PhaseModeOfASuperconductorWith

/-- The derivative of the phase energy ħ²·Dq·th²/8 with respect to th, multiplied by 2/ħ, equals ħ·Dq·th/2. This is the right-hand side of Hamilton's equation for the density. -/
theorem phase_energy_derivative (hb Dq th : ℝ) (hhb : 0 < hb) (hDq : 0 < Dq) (hth : 0 < th) :
    2 / hb * deriv (fun th ↦ hb ^ 2 * Dq * th ^ 2 / 8) th = hb * Dq * th / 2 := by
  have hder : HasDerivAt (fun th ↦ hb ^ 2 * Dq * th ^ 2 / 8) _ th :=
    (((hasDerivAt_id' _).fun_pow 2).const_mul (hb ^ 2 * Dq)).div_const 8
  rw [hder.deriv]
  field_simp
  ring

/-- For 4E² ≠ uu², the integrand of 2Δ²A/Nd − uu²·Jj/2 reduces to Δ²/(2E³), which does not depend on the frequency. -/
theorem pair_breaking_denominator_cancels_in_integrand (gp uu En : ℝ) (hgp : 0 < gp) (huu : 0 < uu) (hEn : 0 < En)
    (hne : En * (4 * En ^ 2 - uu ^ 2) ≠ 0) (hne1 : 2 * En ^ 3 * (4 * En ^ 2 - uu ^ 2) ≠ 0) :
    2 * gp ^ 2 / (En * (4 * En ^ 2 - uu ^ 2)) - uu ^ 2 * gp ^ 2 / (2 * En ^ 3 * (4 * En ^ 2 - uu ^ 2)) = gp ^ 2 / (2 * En ^ 3) := by
  grind

/-- With Nd + Nd·uu²·Jj/2 inserted for 2Δ²A, and uu² ≠ ss², the two terms of the neutral density response combine into Nd·ss²·(1 + ss²·Jj/2)/(uu² − ss²). -/
theorem neutral_response_as_single_fraction (uu Nd ss Jj : ℝ) (huu : 0 < uu) (hNd : 0 < Nd) (hss : 0 < ss) (hJj : 0 < Jj)
    (hne : uu ^ 2 - ss ^ 2 ≠ 0) :
    (-Nd) * ss ^ 2 * Jj / 2 + (Nd + Nd * uu ^ 2 * Jj / 2) * ss ^ 2 / (uu ^ 2 - ss ^ 2) = Nd * ss ^ 2 * (1 + ss ^ 2 * Jj / 2) / (uu ^ 2 - ss ^ 2) := by
  field_simp
  ring

/-- For the leading-order neutral response χ₀ = Dq/(om² − Dq/kp), the random-phase expression 1/(1/χ₀ − Vq) equals Dq/(om² − Dq·(1/kp + Vq)), wherever the denominators are nonzero. -/
theorem rpa_response_has_coulomb_shifted_denominator (Dq kp Vq om : ℝ) (hDq : 0 < Dq) (hkp : 0 < kp) (hVq : 0 < Vq) (hom : 0 < om)
    (hne : (om ^ 2 - Dq / kp) / Dq - Vq ≠ 0) (hne1 : om ^ 2 - Dq * (1 / kp + Vq) ≠ 0) :
    1 / ((om ^ 2 - Dq / kp) / Dq - Vq) = Dq / (om ^ 2 - Dq * (1 / kp + Vq)) := by
  field_simp
  ring

/-- With E_J = kp·tt²/2, the Josephson term 16·E_J·sin²(y/2)/ħ² of the stiffness factor equals the interlayer hopping term kp·8·tt²·sin²(y/2)/ħ². -/
theorem josephson_stiffness_matches_hopping_stiffness (hb kp y tt : ℝ) (hhb : 0 < hb) (hkp : 0 < kp) (hy : 0 < y) (htt : 0 < tt) :
    16 * (kp * tt ^ 2 / 2) * (sin (y / 2)) ^ 2 / hb ^ 2 = kp * 8 * tt ^ 2 * (sin (y / 2)) ^ 2 / hb ^ 2 := by
  ring

end PhaseModeOfASuperconductorWith
